import Mathlib

/-!
# Chlorine adsorption and the dissolution threshold of a GaAs nucleus in HCl

A spherical-cap GaAs nucleus with curvature radius r sits on a mask in ideal gas at temperature T. Only the HCl pressure P varies; the flat crystal is in equilibrium at P₀. Chlorine adsorbs in equilibrium on N equivalent, non-interacting sites per area, with coverage θ = bP/(1 + bP), b constant. This lowers the surface free energy from its clean value g_c to g(P) = g_c − N·k_B·T·ln(1 + bP). V is the crystal volume per formula unit.

In the theorems, y = ln(P₀/P) is the driving force for growth in units of k_B·T, w = bP₀, m = 2g_c·V/(r·k_B·T) is the clean-surface capillary exponent, and n = 2VN/r. Thus θ = w·exp(−y)/(1 + w·exp(−y)). The nucleus dissolves where the threshold function F(y) = y − m + n·ln(1 + w·exp(−y)) is negative.
-/

open Real

namespace ChlorineAdsorptionAndTheDissolutionThreshold

/-- For positive w, m and n, the derivative of the threshold function F with respect to the driving force y is 1 − n·θ, where θ = w·exp(−y)/(1 + w·exp(−y)) is the chlorine coverage. -/
theorem threshold_function_slope_eq_one_sub_n_mul_coverage (y w m n : ℝ) (hw : 0 < w) (hm : 0 < m) (hn : 0 < n) :
    deriv (fun y ↦ y - m + n * log (1 + w * exp (-y))) y = 1 - n * w * exp (-y) / (1 + w * exp (-y)) := by
  have hder : HasDerivAt (fun y ↦ y - m + n * log (1 + w * exp (-y))) _ y :=
    ((hasDerivAt_id' _).sub_const m).fun_add (((((hasDerivAt_id' _).fun_neg.exp.const_mul w).const_add 1).log (by positivity)).const_mul n)
  rw [hder.deriv]
  ring

/-- For positive w, the scaled surface energy shift (g(P) − g(P₀))/(N·k_B·T) = ln(1 + w) − ln(1 + w·exp(−y)) has derivative w/(1 + w) with respect to y at y = 0. This value is the chlorine coverage at P₀. -/
theorem surface_energy_shift_slope_eq_coverage_at_flat_equilibrium (w : ℝ) (hw : 0 < w) :
    deriv (fun y ↦ log (1 + w) - log (1 + w * exp (-y))) 0 = w / (1 + w) := by
  have hder : HasDerivAt (fun y ↦ log (1 + w) - log (1 + w * exp (-y))) _ 0 :=
    ((((hasDerivAt_id' _).fun_neg.exp.const_mul w).const_add 1).log (by positivity)).const_sub (log (1 + w))
  rw [hder.deriv]
  simp
  ring

end ChlorineAdsorptionAndTheDissolutionThreshold
